import Mathlib

/-!
# Contact radius and edge resistance in spreading-resistance profiling

Two disk contacts of radius aa, with centres a distance b ≫ aa apart, stand on a shallow bevel through a junction-isolated ohmic layer. The thickness of layer left beneath them is tt ≪ aa. Treated as a flat sheet of conductance G, the layer gives the resistance R = ln(b/aa)/(πG). Its conductivity at probe depth x is then −(ln(b/aa)/π) d(1/R)/dx, so an error in the radius enters through ln(b/aa).

In a layer of uniform resistivity ρ, G = tt/ρ. Turning the current from the vertical into the sheet makes each contact act as a disk whose radius is smaller by δ = (2 ln 2/π)·tt. To first order this adds the resistance ρδ/(π·aa·tt). These physical relations are taken as given, and the theorems verify two steps of calculus and algebra. Here log is the natural logarithm.
-/

open Real

namespace ContactRadiusAndEdgeResistanceIn

/-- For positive contact separation b and contact radius aa, the derivative of ln(b/aa) with respect to the radius, at fixed separation, is −1/aa. -/
theorem deriv_log_separation_over_radius (b aa : ℝ) (hb : 0 < b) (haa : 0 < aa) :
    deriv (fun aa ↦ log (b / aa)) aa = (-1) / aa := by
  have hder : HasDerivAt (fun aa ↦ log (b / aa)) _ aa :=
    ((hasDerivAt_const _ b).fun_div (hasDerivAt_id' _) (by positivity)).log (by positivity)
  rw [hder.deriv]
  field_simp
  ring

/-- For positive layer thickness tt and contact radius aa, the added resistance per unit resistivity, δ/(π·aa·tt) with δ = (2 ln 2/π)·tt, equals 2 ln 2/(π²·aa), which does not contain the thickness. -/
theorem added_resistance_per_resistivity_independent_of_thickness (tt aa : ℝ) (htt : 0 < tt) (haa : 0 < aa) :
    2 * log 2 / π * tt / (π * aa * tt) = 2 * log 2 / (π ^ 2 * aa) := by
  field_simp

end ContactRadiusAndEdgeResistanceIn
